import Mathlib

/-!
# Round and spiral steps on a crystal facet in an undercooled melt

A flat crystal facet touches its own melt, of the same composition, at a temperature dT below the melting temperature Tm. The latent heat L per volume of crystal and the entropy of melting keep their values at Tm, so freezing releases the free energy L·dT/Tm per volume. A step on the facet has height h and free energy b per length, the same in all directions. A round terrace of height h has radius r, and rs = b·Tm/(h·L·dT) is its critical radius. The speed of a step is proportional to the free energy released per area it covers, and a straight step moves at q·dT.

A step ending at a dislocation is modelled as an Archimedean spiral with radius 2·rs·ψ at winding angle ψ (in radians). Its curvature is (2 + ψ²)/(2·rs·(√(1 + ψ²))³), with ψ = 0 at the dislocation.
-/

open Real

namespace RoundAndSpiralStepsOnA

/-- At the critical radius, the edge free energy of a round terrace minus the free energy released by freezing its volume equals π·b·rs. -/
theorem terrace_free_energy_at_critical_radius (b h L Tm dT rs : ℝ) (hb : 0 < b) (hh : 0 < h) (hL : 0 < L) (hTm : 0 < Tm) (hdT : 0 < dT)
    (ers : rs = b * Tm / (h * L * dT)) :
    2 * π * rs * b - π * rs ^ 2 * h * L * dT / Tm = π * b * rs := by
  subst ers
  field_simp
  ring

/-- The negative derivative of the terrace's free energy with respect to its radius, divided by its circumference, equals h·L·dT/Tm − b/r. -/
theorem free_energy_released_per_area_by_growing_terrace (r b h L Tm dT : ℝ) (hr : 0 < r) (hb : 0 < b) (hh : 0 < h) (hL : 0 < L) (hTm : 0 < Tm)
    (hdT : 0 < dT) :
    (-deriv (fun r ↦ 2 * π * r * b - π * r ^ 2 * h * L * dT / Tm) r) / (2 * π * r) = h * L * dT / Tm - b / r := by
  have hder : HasDerivAt (fun r ↦ 2 * π * r * b - π * r ^ 2 * h * L * dT / Tm) _ r :=
    (((hasDerivAt_id' _).const_mul (2 * π)).mul_const b).fun_sub (((((((hasDerivAt_id' _).fun_pow 2).const_mul π).mul_const h).mul_const L).mul_const dT).div_const Tm)
  rw [hder.deriv]
  field_simp
  ring

/-- For the edge of a round terrace, the free energy released per covered area times the kinetic factor q·Tm/(h·L) equals the straight-step speed times 1 − rs/r. -/
theorem round_step_speed_from_critical_radius (r b h L q Tm dT rs : ℝ) (hr : 0 < r) (hb : 0 < b) (hh : 0 < h) (hL : 0 < L) (hq : 0 < q)
    (hTm : 0 < Tm) (hdT : 0 < dT) (ers : rs = b * Tm / (h * L * dT)) :
    q * Tm / (h * L) * (h * L * dT / Tm - b / r) = q * dT * (1 - rs / r) := by
  subst ers
  field_simp

/-- At ψ = 0, the curvature expression of the spiral equals 1/rs, the inverse of the critical radius. -/
theorem spiral_curvature_at_dislocation (b h L Tm dT rs : ℝ) (hb : 0 < b) (hh : 0 < h) (hL : 0 < L) (hTm : 0 < Tm) (hdT : 0 < dT)
    (hne : 2 * rs * (√(1 + 0 ^ 2)) ^ 3 ≠ 0) (ers : rs = b * Tm / (h * L * dT)) :
    (2 + 0 ^ 2) / (2 * rs * (√(1 + 0 ^ 2)) ^ 3) = 1 / rs := by
  subst ers
  ring

end RoundAndSpiralStepsOnA
